import Mathlib

/-!
# A kicked closed-shell two-level model in time-dependent Kohn–Sham theory

A doubly occupied s orbital and an empty p orbital, as in magnesium 3s → 3p, are separated by the gap w (atomic units). A kick of strength κ along z, equal (singlet) or opposite (triplet) for the two spins, has angle th = 2κz₀, with z₀ = ⟨s|z|p⟩. The spin-up density matrix P defines x + iy = 2P_ps and u = P_ss − P_pp. The model Hamiltonian has off-diagonal element v = 2·Kq·x at all amplitudes, where Kq = (K↑↑ ± K↑↓)/2 is half the sum (singlet) or difference (triplet) of the same-spin and opposite-spin Hartree-exchange-correlation couplings. The equations of motion, taken as premises, are ẋ = w·y, ẏ = −w·x − 2vu and u̇ = 2vy, starting from x = 0, y = −sin th, u = cos th. The squared Casida frequency is Ω² = w² + 4·w·Kq. The parameters w, Kq and th are assumed positive.
-/

open Real

namespace AKickedClosedShellTwoLevel

/-- For the population difference u(x) = cos th + 2·Kq·x²/w, the derivative du/dx times the velocity ẋ = w·y equals 2vy with v = 2·Kq·x, the rate prescribed for u̇. -/
theorem population_difference_satisfies_rate_equation (w Kq th x y : ℝ) (hw : 0 < w) (hKq : 0 < Kq) (hth : 0 < th) :
    deriv (fun x ↦ cos th + 2 * Kq * x ^ 2 / w) x * w * y = 2 * (2 * Kq * x) * y := by
  have hder : HasDerivAt (fun x ↦ cos th + 2 * Kq * x ^ 2 / w) _ x :=
    ((((hasDerivAt_id' _).fun_pow 2).const_mul (2 * Kq)).div_const w).const_add (cos th)
  rw [hder.deriv]
  field_simp
  ring

/-- With v = 2·Kq·x and u = cos th + 2·Kq·x²/w, the expression w·(−w·x − 2vu) for the acceleration ẍ equals −b·x − 8·Kq²·x³, where b = w² + 4·w·Kq·cos th. -/
theorem acceleration_is_linear_plus_cubic (w Kq th x : ℝ) (hw : 0 < w) (hKq : 0 < Kq) (hth : 0 < th) :
    w * ((-w) * x - 4 * Kq * x * (cos th + 2 * Kq * x ^ 2 / w)) = (-(w ^ 2 + 4 * w * Kq * cos th)) * x - 8 * Kq ^ 2 * x ^ 3 := by
  field_simp
  ring

/-- The two expressions w·Kq/Ω² − 3·w²·Kq²/Ω⁴ and w²·Kq·(w + Kq)/Ω⁴ for the frequency-shift coefficient γ are equal. Here γ denotes the coefficient of −th² in the ratio of the oscillation frequency to Ω. -/
theorem frequency_shift_coefficient_forms_agree (w Kq : ℝ) (hw : 0 < w) (hKq : 0 < Kq) :
    w * Kq / (w ^ 2 + 4 * w * Kq) - 3 * w ^ 2 * Kq ^ 2 / (w ^ 2 + 4 * w * Kq) ^ 2 = w ^ 2 * Kq * (w + Kq) / (w ^ 2 + 4 * w * Kq) ^ 2 := by
  field_simp
  ring

end AKickedClosedShellTwoLevel
